import Mathlib

/-!
# Thermal stress around a copper via in silicon and the critical radius with a liner

A long copper via of radius a, bonded in infinite silicon, is heated from a stress-free state in plane strain. All solids share bulk modulus B and shear modulus G. The misfit strain ep is copper's thermal strain minus silicon's. Without a liner, radial displacement relative to silicon's free expansion is A1·r inside and A1·a²/r outside, r being distance from the axis; silicon's interface hoop stress is S = 2·G·A1.

A liner of thickness t changes the hoop stress in silicon to S·q/r², with q = a² − u(2at+t²) and u = −(α_liner−α_Si)/(α_Cu−α_Si), the α being thermal expansion coefficients. For q > 0, the worst radial crack starting at radius a+t reaches the toughness K_Ic when q²/(a+t)³ = ar, where ar = 27·K_Ic²/(2πS²) is the unlined critical radius. This crack condition is taken as given.
-/

open Real

namespace ThermalStressAroundACopperVia

/-- The coefficient A1 = 9·B·ep/(6B + 8G) makes the radial stress in the silicon at the interface, −2·G·A1, equal to that in the copper, 2(B + G/3)·A1 − 3·B·ep. -/
theorem displacement_coefficient_satisfies_radial_stress_continuity (B G ep A1 : ℝ) (hB : 0 < B) (hG : 0 < G) (hep : 0 < ep)
    (eA1 : A1 = 9 * B * ep / (6 * B + 8 * G)) :
    (-2) * G * A1 = 2 * (B + G / 3) * A1 - 3 * B * ep := by
  subst eA1
  field_simp
  ring

/-- With A1 = 9·B·ep/(6B + 8G), the hoop stress 2·G·A1 in the silicon at the interface equals 9·B·G·ep/(3B + 4G). -/
theorem interface_hoop_stress_from_misfit_strain (B G ep A1 : ℝ) (hB : 0 < B) (hG : 0 < G) (hep : 0 < ep)
    (eA1 : A1 = 9 * B * ep / (6 * B + 8 * G)) :
    2 * G * A1 = 9 * B * G * ep / (3 * B + 4 * G) := by
  subst eA1
  field_simp
  ring

/-- For r > 0, the stresses of unit strength σ_r = −1/r² and σ_θ = 1/r² satisfy the radial equilibrium equation dσ_r/dr + (σ_r − σ_θ)/r = 0. -/
theorem inverse_square_stresses_satisfy_radial_equilibrium (r : ℝ) (hr : 0 < r) :
    deriv (fun r ↦ (-1) / r ^ 2) r + ((-1) / r ^ 2 - 1 / r ^ 2) / r = 0 := by
  have hder : HasDerivAt (fun r ↦ (-1) / r ^ 2) _ r :=
    (hasDerivAt_const _ (-1)).fun_div ((hasDerivAt_id' _).fun_pow 2) (by positivity)
  rw [hder.deriv]
  field_simp
  ring

/-- At liner thickness t = 0, the radius a = ar + (3 + 4u)t satisfies the crack condition q²/(a + t)³ = ar. -/
theorem linear_radius_meets_crack_condition_at_zero_thickness (ar u : ℝ) (har : 0 < ar) (hu : 0 < u) (hne : (ar + (3 + 4 * u) * 0 + 0) ^ 3 ≠ 0) :
    ((ar + (3 + 4 * u) * 0) ^ 2 - u * (2 * (ar + (3 + 4 * u) * 0) * 0 + 0 ^ 2)) ^ 2 / (ar + (3 + 4 * u) * 0 + 0) ^ 3 = ar := by
  field_simp
  ring

/-- For positive ar and u, along the line a = ar + (3 + 4u)t, the left side q²/(a + t)³ of the crack condition has zero derivative with respect to the liner thickness t at t = 0. -/
theorem crack_condition_stationary_along_linear_radius_at_zero_thickness (ar u : ℝ) (har : 0 < ar) (hu : 0 < u) (hne : (ar + (3 + 4 * u) * 0 + 0) ^ 3 ≠ 0) :
    deriv (fun t ↦ ((ar + (3 + 4 * u) * t) ^ 2 - u * (2 * (ar + (3 + 4 * u) * t) * t + t ^ 2)) ^ 2 / (ar + (3 + 4 * u) * t + t) ^ 3) 0 = 0 := by
  have hder : HasDerivAt (fun t ↦ ((ar + (3 + 4 * u) * t) ^ 2 - u * (2 * (ar + (3 + 4 * u) * t) * t + t ^ 2)) ^ 2 / (ar + (3 + 4 * u) * t + t) ^ 3) _ 0 :=
    ((((((hasDerivAt_id' _).const_mul (3 + 4 * u)).const_add ar).fun_pow 2).fun_sub (((((((hasDerivAt_id' _).const_mul (3 + 4 * u)).const_add ar).const_mul 2).fun_mul (hasDerivAt_id' _)).fun_add ((hasDerivAt_id' _).fun_pow 2)).const_mul u)).fun_pow 2).fun_div (((((hasDerivAt_id' _).const_mul (3 + 4 * u)).const_add ar).fun_add (hasDerivAt_id' _)).fun_pow 3) (by positivity)
  rw [hder.deriv]
  ring

end ThermalStressAroundACopperVia
